import Mathlib

/-!
# Choi eigenvalues of a unital qubit map and their partial transposition

A linear map Φ on the matrices of a spin 1/2 is given by Φ(1) = 1 and Φ(σⱼ) = λⱼσⱼ, where σⱼ are the Pauli matrices. The real factors λ₁, λ₂, λ₃, signs included, are written l1, l2, l3. Applying Φ to one half of the pair (|00⟩ + |11⟩)/√2 gives the Choi matrix

C = (1⊗1 + λ₁σ₁⊗σ₁ − λ₂σ₂⊗σ₂ + λ₃σ₃⊗σ₃)/4.

Its eigenvectors are the Bell vectors, and its eigenvalues are

p0 = (1 + λ₁ + λ₂ + λ₃)/4,
p1 = (1 + λ₁ − λ₂ − λ₃)/4,
p2 = (1 − λ₁ + λ₂ − λ₃)/4,
p3 = (1 − λ₁ − λ₂ + λ₃)/4.

These expressions are taken as premises. Partial transposition of C amounts to replacing λ₂ by −λ₂.
-/

open Real

namespace ChoiEigenvaluesOfAUnitalQubit

/-- The four Choi eigenvalues p0, p1, p2, p3 sum to 1. -/
theorem choi_eigenvalues_sum_to_one (l1 l2 l3 p0 p1 p2 p3 : ℝ) (ep0 : p0 = (1 + l1 + l2 + l3) / 4)
    (ep1 : p1 = (1 + l1 - l2 - l3) / 4) (ep2 : p2 = (1 - l1 + l2 - l3) / 4)
    (ep3 : p3 = (1 - l1 - l2 + l3) / 4) :
    p0 + p1 + p2 + p3 = 1 := by
  subst ep3 ep2 ep1 ep0
  ring

/-- Replacing λ₂ by −λ₂ in the expression for the Choi eigenvalue p0 gives 1/2 − p2. -/
theorem p0_with_l2_negated_eq_half_sub_p2 (l1 l2 l3 p2 : ℝ) (ep2 : p2 = (1 - l1 + l2 - l3) / 4) :
    (1 + l1 + (-l2) + l3) / 4 = 1 / 2 - p2 := by
  subst ep2
  ring

/-- Replacing λ₂ by −λ₂ in the expression for the Choi eigenvalue p1 gives 1/2 − p3. -/
theorem p1_with_l2_negated_eq_half_sub_p3 (l1 l2 l3 p3 : ℝ) (ep3 : p3 = (1 - l1 - l2 + l3) / 4) :
    (1 + l1 - (-l2) - l3) / 4 = 1 / 2 - p3 := by
  subst ep3
  ring

end ChoiEigenvaluesOfAUnitalQubit
